import Mathlib

/-!
# Accidental neighbour pairs among single-cell upsets in a memory array

Heavy ions strike a memory array, and each ion flips one cell. Two upset cells form an accidental pair if one lies in the 3 × 3 window centred on the other. For a set number n of upset cells, every choice of n cells is taken as equally likely, so in a given array with joined edges the expected number of pairs in one readout is proportional to n(n − 1). If the upsets are shared equally among r readouts, the array is restored after each, and only upsets in the same readout can pair. L is the side of a square array, counted in cells. M is the total number of cells. Where cells are upset independently of each other, each with probability n/M, n is the mean number of upset cells.
-/

open Real

namespace AccidentalNeighbourPairsAmongSingleCell

/-- Doubling the number of upset cells in one readout from n to 2n multiplies the expected number of accidental pairs by 4 + 2/(n − 1). -/
theorem pair_ratio_for_doubled_upsets (n : ℝ) (hn : 0 < n) (hne : n * (n - 1) ≠ 0) (hne1 : n - 1 ≠ 0) :
    2 * n * (2 * n - 1) / (n * (n - 1)) = 4 + 2 / (n - 1) := by
  field_simp
  ring

/-- Sharing n upsets equally among r readouts multiplies the expected total number of accidental pairs by (n − r)/(r(n − 1)), relative to a single readout. -/
theorem pair_ratio_for_equal_readouts (n r : ℝ) (hn : 0 < n) (hr : 0 < r) (hne : n * (n - 1) ≠ 0) (hne1 : r * (n - 1) ≠ 0) :
    r * (n / r) * (n / r - 1) / (n * (n - 1)) = (n - r) / (r * (n - 1)) := by
  field_simp

/-- In a square array with open edges, the mean number of neighbours per cell, divided by the 8 neighbours of a cell with a complete window, is 1 − 3/(2L) + 1/(2L²). -/
theorem mean_neighbour_ratio_for_open_edges (L : ℝ) (hL : 0 < L) :
    ((3 * L - 2) ^ 2 - L ^ 2) / (8 * L ^ 2) = 1 - 3 / (2 * L) + 1 / (2 * L ^ 2) := by
  field_simp
  ring

/-- For independently upset cells, n² − n plus the variance n(1 − n/M) of the number of upsets equals n²(M − 1)/M. This is the mean number of ordered pairs of distinct upset cells, whether neighbours or not. -/
theorem mean_ordered_pairs_for_independent_upsets (n M : ℝ) (hn : 0 < n) (hM : 0 < M) :
    n ^ 2 - n + n * (1 - n / M) = n ^ 2 * (M - 1) / M := by
  field_simp
  ring

end AccidentalNeighbourPairsAmongSingleCell
